import Mathlib

/-!
# Negative binomial die yield: the first-order coefficient for a defect density that varies within a die

Defects fall on a die as a Poisson process whose random local density is gamma distributed with shape α (aa). A die works exactly when defect-free. The mean count per die is m (mm), and s = m/α (ss). A density uniform over each die gives the yield Y₀ = (1+s)^(−α).

If the density is a scaled sum of 2α (an integer) squared independent standard Gaussian fields with continuous correlation ρ, the yield lies between Y₋ = exp(−αsε)·[1+s(1−ε)]^(−α) and Y₊ = [1+s+s²(1−q)/2]^(−α). These formulas are taken as given. Here ε = ⟨1−ρ⟩ and q = ⟨ρ²⟩ are averages over pairs of points on the die. The variable u stands for ε in Y₋ and for (1−q)/2 in Y₊; u = 0 is the uniform die. Define κ = αs²/(1+s).
-/

open Real

namespace NegativeBinomialDieYieldTheFirst

/-- For positive α and m, the coefficient κ = αs²/(1+s) with s = m/α equals m²/(α+m). -/
theorem kappa_in_terms_of_mean_count_and_shape (aa mm : ℝ) (haa : 0 < aa) (hmm : 0 < mm) :
    aa * (mm / aa) ^ 2 / (1 + mm / aa) = mm ^ 2 / (aa + mm) := by
  field_simp

/-- For positive α and s, the derivative of ln Y₋ with respect to u = ε, taken at u = 0, is −αs²/(1+s) = −κ. -/
theorem log_lower_yield_bound_slope_at_uniform_die (aa ss : ℝ) (haa : 0 < aa) (hss : 0 < ss) :
    deriv (fun u ↦ (-aa) * ss * u - aa * log (1 + ss * (1 - u))) 0 = (-aa) * ss ^ 2 / (1 + ss) := by
  have hder : HasDerivAt (fun u ↦ (-aa) * ss * u - aa * log (1 + ss * (1 - u))) _ 0 :=
    ((hasDerivAt_id' _).const_mul ((-aa) * ss)).fun_sub ((((((hasDerivAt_id' _).const_sub 1).const_mul ss).const_add 1).log (by positivity)).const_mul aa)
  rw [hder.deriv]
  field_simp
  ring

/-- For positive α and s, the derivative of ln Y₊ with respect to u = (1−q)/2, taken at u = 0, is −αs²/(1+s) = −κ. -/
theorem log_upper_yield_bound_slope_at_uniform_die (aa ss : ℝ) (haa : 0 < aa) (hss : 0 < ss) :
    deriv (fun u ↦ (-aa) * log (1 + ss + ss ^ 2 * u)) 0 = (-aa) * ss ^ 2 / (1 + ss) := by
  have hder : HasDerivAt (fun u ↦ (-aa) * log (1 + ss + ss ^ 2 * u)) _ 0 :=
    ((((hasDerivAt_id' _).const_mul (ss ^ 2)).const_add (1 + ss)).log (by positivity)).const_mul (-aa)
  rw [hder.deriv]
  ring

/-- For positive α and m, the derivative of −ln Y₀ = α ln(1+m/α) with respect to the mean count m, at fixed α, is 1/(1+m/α). -/
theorem neg_log_uniform_yield_slope_in_mean_count (aa mm : ℝ) (haa : 0 < aa) (hmm : 0 < mm) :
    deriv (fun mm ↦ aa * log (1 + mm / aa)) mm = 1 / (1 + mm / aa) := by
  have hder : HasDerivAt (fun mm ↦ aa * log (1 + mm / aa)) _ mm :=
    ((((hasDerivAt_id' _).div_const aa).const_add 1).log (by positivity)).const_mul aa
  rw [hder.deriv]
  field_simp

end NegativeBinomialDieYieldTheFirst
